import Mathlib

/-!
# Crystal truncation rod: sensitivity to relaxation and derivative of the roughness

X-rays scatter kinematically from a semi-infinite crystal of identical layers with spacing d. On the specular rod the scattering vector has length 2πl/d, with l positive and not an integer. The surface consists of coherently scattering terraces. Layer n ≥ 1 above the full layers has occupancy bⁿ, with 0 ≤ b < 1, so the root-mean-square roughness is d·√b/(1 − b). The top layer of every terrace is displaced outward by ep·d.

This displacement multiplies the rod intensity by the relaxation factor
Rl = 1 + 4 sin²(πl)(1 − cos δ) − 2 sin(2πl) sin δ, where δ = 2πl·ep.
The symbol al denotes the sensitivity of the rod to relaxation, ∂(ln Rl)/∂ep at fixed l. The expressions for Rl and the roughness are taken as given; their derivatives enter the error propagation when ep and b are inferred from measured intensities.
-/

open Real

namespace CrystalTruncationRodSensitivityToRelaxation

/-- For l > 0 and Rl ≠ 0, the derivative of the relaxation factor with respect to ep, divided by Rl, equals al = 4πl·[2 sin²(πl) sin δ − sin(2πl) cos δ]/Rl, where δ = 2πl·ep. -/
theorem log_derivative_of_relaxation_factor (l ep Rl al : ℝ) (hl : 0 < l) (hne : Rl ≠ 0)
    (eRl : Rl = 1 + 4 * (sin (π * l)) ^ 2 * (1 - cos (2 * π * l * ep)) - 2 * sin (2 * π * l) * sin (2 * π * l * ep))
    (eal : al = 4 * π * l * (2 * (sin (π * l)) ^ 2 * sin (2 * π * l * ep) - sin (2 * π * l) * cos (2 * π * l * ep)) / Rl) :
    deriv (fun ep ↦ 1 + 4 * (sin (π * l)) ^ 2 * (1 - cos (2 * π * l * ep)) - 2 * sin (2 * π * l) * sin (2 * π * l * ep)) ep / Rl = al := by
  subst eal eRl
  have hder : HasDerivAt (fun ep ↦ 1 + 4 * (sin (π * l)) ^ 2 * (1 - cos (2 * π * l * ep)) - 2 * sin (2 * π * l) * sin (2 * π * l * ep)) _ ep :=
    (((((hasDerivAt_id' _).const_mul (2 * π * l)).cos.const_sub 1).const_mul (4 * (sin (π * l)) ^ 2)).const_add 1).fun_sub (((hasDerivAt_id' _).const_mul (2 * π * l)).sin.const_mul (2 * sin (2 * π * l)))
  rw [hder.deriv]
  ring

/-- For b > 0 and b ≠ 1, the expression √b/(1 − b), which for b < 1 is the root-mean-square roughness in units of the layer spacing, has the derivative (1 + b)/(2√b·(1 − b)²) with respect to b. -/
theorem derivative_of_rms_roughness (b : ℝ) (hb : 0 < b) (hne : 1 - b ≠ 0) (hne1 : 2 * √b * (1 - b) ^ 2 ≠ 0) :
    deriv (fun b ↦ √b / (1 - b)) b = (1 + b) / (2 * √b * (1 - b) ^ 2) := by
  have hder : HasDerivAt (fun b ↦ √b / (1 - b)) _ b :=
    ((hasDerivAt_id' _).sqrt (by positivity)).fun_div ((hasDerivAt_id' _).const_sub 1) hne
  rw [hder.deriv]
  field_simp
  rw [Real.sq_sqrt (by positivity)]
  ring

end CrystalTruncationRodSensitivityToRelaxation
